import Mathlib

/-!
# Steady-state linewidth variance under run-to-run dose control

An integral controller corrects the exposure dose after each lot to hold a resist linewidth on target. The linewidth responds linearly to dose and carries white noise of variance σ². With controller gain g and ratio r of true to modelled dose sensitivity, write gr = 1 + δ. The loop is stable for |δ| < 1. The steady-state variance V of the linewidth error then obeys V = 2σ² + 2δσ² + δ²V, and the variance factor V/σ² is 2/(1 − δ), which equals 2 at the baseline gr = 1.

In the theorems, d = |δ| > 0 is the size of the departure of gr from 1. For d < 1, 2/(1 − d) is the variance factor at gr = 1 + d, and 2/(1 + d) is that at gr = 1 − d. The theorems are algebraic identities for these expressions.
-/

open Real

namespace SteadyStateLinewidthVarianceUnderRun

/-- For d > 0 and d ≠ 1, the expression 2/(1 − d) for the variance factor V/σ² at gr = 1 + d satisfies the steady-state equation V/σ² = 2 + 2d + d²·V/σ². -/
theorem variance_factor_satisfies_steady_state_equation (d : ℝ) (hd : 0 < d) (hne : 1 - d ≠ 0) :
    2 + 2 * d + d ^ 2 * 2 / (1 - d) = 2 / (1 - d) := by
  field_simp
  ring

/-- For d > 0 and d ≠ 1, the mean of the expressions 2/(1 − d) and 2/(1 + d) for the variance factors at gr = 1 + d and gr = 1 − d equals 2/(1 − d²). -/
theorem mean_variance_factor_for_opposite_departures (d : ℝ) (hd : 0 < d) (hne : 1 - d ≠ 0) (hne1 : 1 - d ^ 2 ≠ 0) :
    (2 / (1 - d) + 2 / (1 + d)) / 2 = 2 / (1 - d ^ 2) := by
  field_simp
  ring

end SteadyStateLinewidthVarianceUnderRun
